import Mathlib

/-!
# Fast reaction equilibrium and slow steps: adatoms and dimers on a surface

A fast reaction stays at equilibrium, R = 0, while slow steps change the densities. For three species, gᵢ is ∂R/∂cᵢ (cᵢ: density), nᵢ the stoichiometric coefficient and fᵢ the slow rate of change, all taken positive. The fast rate keeping R constant is rg = −(Σgᵢfᵢ)/(Σgᵢnᵢ); also ag = (g2·n2 + g3·n3)/(g1·n1) and bg = (g2·f2 + g3·f3)/g1.

In the surface model, adatoms (density x) pair into dimers (density y) with R = Kx² − y, where K is the pairing constant. Steps remove adatoms at rate s·x, with rate constant s. The density of atoms in both forms is tot = x + 2y, and xn is the equilibrium x at tot. The slow steps alone would give adatom density w1 and dimer density w2. Pairing by an extent ξ gives x = w1 − 2ξ, y = w2 + ξ; xw is the equilibrium x.
-/

open Real

namespace FastReactionEquilibriumAndSlowSteps

/-- For three species, the fast rate rg equals −(f1 + bg)/(n1·(1 + ag)). -/
theorem fast_rate_eq_corrected_steady_state_form (g1 g2 g3 n1 n2 n3 f1 f2 f3 ag bg rg : ℝ) (hg1 : 0 < g1) (hg2 : 0 < g2) (hg3 : 0 < g3)
    (hn1 : 0 < n1) (hn2 : 0 < n2) (hn3 : 0 < n3) (hf1 : 0 < f1) (hf2 : 0 < f2) (hf3 : 0 < f3)
    (eag : ag = (g2 * n2 + g3 * n3) / (g1 * n1)) (ebg : bg = (g2 * f2 + g3 * f3) / g1)
    (erg : rg = (-(g1 * f1 + g2 * f2 + g3 * f3)) / (g1 * n1 + g2 * n2 + g3 * n3)) :
    rg = (-(f1 + bg)) / (n1 * (1 + ag)) := by
  subst erg ebg eag
  field_simp
  ring

/-- The net rate of change of species 1, its slow rate f1 plus the fast contribution n1·rg, equals (ag·f1 − bg)/(1 + ag). -/
theorem net_rate_of_species_one (g1 g2 g3 n1 n2 n3 f1 f2 f3 ag bg rg : ℝ) (hg1 : 0 < g1) (hg2 : 0 < g2) (hg3 : 0 < g3)
    (hn1 : 0 < n1) (hn2 : 0 < n2) (hn3 : 0 < n3) (hf1 : 0 < f1) (hf2 : 0 < f2) (hf3 : 0 < f3)
    (eag : ag = (g2 * n2 + g3 * n3) / (g1 * n1)) (ebg : bg = (g2 * f2 + g3 * f3) / g1)
    (erg : rg = (-(g1 * f1 + g2 * f2 + g3 * f3)) / (g1 * n1 + g2 * n2 + g3 * n3)) :
    f1 + n1 * rg = (ag * f1 - bg) / (1 + ag) := by
  subst erg ebg eag
  field_simp
  ring

/-- The derivative of the equilibrium pairing extent with respect to w1, at fixed w2, is 2K·xw/(1 + 4K·xw). -/
theorem deriv_pairing_extent_wrt_supplied_adatoms (K w1 w2 xw : ℝ) (hK : 0 < K) (hw1 : 0 < w1) (hw2 : 0 < w2) (hne : 1 + 4 * K * xw ≠ 0)
    (exw : xw = (√(1 + 8 * K * (w1 + 2 * w2)) - 1) / (4 * K)) :
    deriv (fun w1 ↦ (w1 - (√(1 + 8 * K * (w1 + 2 * w2)) - 1) / (4 * K)) / 2) w1 = 2 * K * xw / (1 + 4 * K * xw) := by
  subst exw
  have hder : HasDerivAt (fun w1 ↦ (w1 - (√(1 + 8 * K * (w1 + 2 * w2)) - 1) / (4 * K)) / 2) _ w1 :=
    ((hasDerivAt_id' _).fun_sub (((((((hasDerivAt_id' _).add_const (2 * w2)).const_mul (8 * K)).const_add 1).sqrt (by positivity)).sub_const 1).div_const (4 * K))).div_const 2
  rw [hder.deriv]
  grind

/-- The derivative of the equilibrium pairing extent with respect to w2, at fixed w1, is −1/(1 + 4K·xw). -/
theorem deriv_pairing_extent_wrt_supplied_dimers (K w1 w2 xw : ℝ) (hK : 0 < K) (hw1 : 0 < w1) (hw2 : 0 < w2) (hne : 1 + 4 * K * xw ≠ 0)
    (exw : xw = (√(1 + 8 * K * (w1 + 2 * w2)) - 1) / (4 * K)) :
    deriv (fun w2 ↦ (w1 - (√(1 + 8 * K * (w1 + 2 * w2)) - 1) / (4 * K)) / 2) w2 = (-1) / (1 + 4 * K * xw) := by
  subst exw
  have hder : HasDerivAt (fun w2 ↦ (w1 - (√(1 + 8 * K * (w1 + 2 * w2)) - 1) / (4 * K)) / 2) _ w2 :=
    (((((((((hasDerivAt_id' _).const_mul 2).const_add w1).const_mul (8 * K)).const_add 1).sqrt (by positivity)).sub_const 1).div_const (4 * K)).const_sub w1).div_const 2
  rw [hder.deriv]
  grind

/-- The derivative of the equilibrium adatom density with respect to tot, multiplied by the rate of change −s·xn of tot, equals −s·xn/(1 + 4K·xn). -/
theorem adatom_decay_rate_from_total_density (K s tot xn : ℝ) (hK : 0 < K) (hs : 0 < s) (htot : 0 < tot) (hne : 1 + 4 * K * xn ≠ 0)
    (exn : xn = (√(1 + 8 * K * tot) - 1) / (4 * K)) :
    deriv (fun tot ↦ (√(1 + 8 * K * tot) - 1) / (4 * K)) tot * ((-s) * xn) = (-s) * xn / (1 + 4 * K * xn) := by
  subst exn
  have hder : HasDerivAt (fun tot ↦ (√(1 + 8 * K * tot) - 1) / (4 * K)) _ tot :=
    (((((hasDerivAt_id' _).const_mul (8 * K)).const_add 1).sqrt (by positivity)).sub_const 1).div_const (4 * K)
  rw [hder.deriv]
  grind

end FastReactionEquilibriumAndSlowSteps
